import Mathlib

/-!
# Decay rates of a boron superlattice mode in silicon with trapping and release

Boron in silicon is immobile (concentration S) or in mobile boron-interstitial pairs (concentration M). With positive, constant pair diffusivity Dₘ, trapping rate r and release rate g (written gg),

∂M/∂t = Dₘ ∂²M/∂x² − rM + gS, ∂S/∂t = rM − gS.

For wavenumber k, define uu = Dₘk²/r and ep = g/r. A mode proportional to exp(ikx − st) has a scaled decay rate σ = s/r that is a root of

P(σ) = σ² − (1 + uu + ep)σ + ep·uu.

The smaller and larger roots, sgm and sgp, are the slow and fast decay rates divided by r. For r ≫ g, the slow rate is approximately gg·uu/(1 + uu). A change of period or reaction rates multiplies gg by aa and uu by bb, both factors positive; gg and uu then denote the reference values.
-/

open Real

namespace DecayRatesOfABoronSuperlattice

/-- At σ = ep, corresponding to a decay rate equal to the release rate g, the polynomial P takes the value −ep. -/
theorem characteristic_polynomial_at_scaled_release_rate (uu ep : ℝ) (huu : 0 < uu) (hep : 0 < ep) :
    ep ^ 2 - (1 + uu + ep) * ep + ep * uu = -ep := by
  ring

/-- At σ = 1 + ep, corresponding to a decay rate of r + g, the polynomial P takes the value −uu. -/
theorem characteristic_polynomial_at_scaled_trapping_plus_release_rate (uu ep : ℝ) (huu : 0 < uu) (hep : 0 < ep) :
    (1 + ep) ^ 2 - (1 + uu + ep) * (1 + ep) + ep * uu = -uu := by
  ring

/-- The scaled slow and fast decay rates sgm and sgp, given by the quadratic formula for P, add up to 1 + uu + ep. -/
theorem sum_of_scaled_slow_and_fast_rates (uu ep sgm sgp : ℝ) (huu : 0 < uu) (hep : 0 < ep)
    (esgm : sgm = (1 + uu + ep - √((1 + uu + ep) ^ 2 - 4 * ep * uu)) / 2)
    (esgp : sgp = (1 + uu + ep + √((1 + uu + ep) ^ 2 - 4 * ep * uu)) / 2) :
    sgm + sgp = 1 + uu + ep := by
  subst esgp esgm
  ring

/-- Multiplying the release rate gg by aa and uu by bb multiplies the approximate slow rate gg·uu/(1 + uu) by aa·bb·(1 + uu)/(1 + bb·uu). -/
theorem response_factor_of_approximate_slow_rate (uu gg aa bb : ℝ) (huu : 0 < uu) (hgg : 0 < gg) (haa : 0 < aa) (hbb : 0 < bb) :
    aa * gg * bb * uu / (1 + bb * uu) / (gg * uu / (1 + uu)) = aa * bb * (1 + uu) / (1 + bb * uu) := by
  field_simp

end DecayRatesOfABoronSuperlattice
